import Mathlib

/-!
# Hamiltonian of mean force for an oscillator in a bath whose stiffness depends on the oscillator's coordinate

A classical harmonic oscillator (coordinate z, momentum p, mass μ) is in canonical equilibrium with a harmonic bath at temperature T. Bilinearly coupled bath modes lower its force constant to Ks. Further modes have frequencies Ω_l·exp(γ_l·z), and aa = Σ γ_l. Write t = k_BT and b = 1/(k_BT).

The following is taken as given. The Hamiltonian of mean force is H* = p²/(2μ) + Ks·z²/2 + t·aa·z. Its partition function satisfies ln Z* = ln(1/(b·hw)) + ε, where hw = ħ·√(Ks/μ) and ε = aa²/(2·Ks·b). The internal energy is U = −∂(ln Z*)/∂b. At fixed z, b²·∂H*/∂b is the bath's entropy change relative to the uncoupled bath, in units of k_B. The constants Ks, aa and hw are independent of temperature and, like t and b, assumed positive.
-/

open Real

namespace HamiltonianOfMeanForceForAn

/-- The potential part of H*, Ks·z²/2 + t·aa·z, equals a parabola with the same force constant Ks, centred at z = −t·aa/Ks and lowered by t·ε, where ε = t·aa²/(2·Ks). -/
theorem mean_force_potential_completed_square (z t aa Ks : ℝ) (ht : 0 < t) (haa : 0 < aa) (hKs : 0 < Ks) :
    Ks * z ^ 2 / 2 + t * aa * z = Ks * (z + t * aa / Ks) ^ 2 / 2 - t * (t * aa ^ 2 / (2 * Ks)) := by
  field_simp
  ring

/-- At fixed z, b² times the b-derivative of the potential part of H*, Ks·z²/2 + aa·z/b, equals −aa·z. This is the bath's entropy change in units of k_B. -/
theorem bath_entropy_change_linear_in_coordinate (z b aa Ks : ℝ) (hb : 0 < b) (haa : 0 < aa) (hKs : 0 < Ks) :
    b ^ 2 * deriv (fun b ↦ Ks * z ^ 2 / 2 + aa * z / b) b = (-aa) * z := by
  have hder : HasDerivAt (fun b ↦ Ks * z ^ 2 / 2 + aa * z / b) _ b :=
    ((hasDerivAt_const _ (aa * z)).fun_div (hasDerivAt_id' _) (by positivity)).const_add (Ks * z ^ 2 / 2)
  rw [hder.deriv]
  field_simp
  ring

/-- Minus the b-derivative of ln Z* = ln(1/(b·hw)) + ε, which is the internal energy, equals (1 + ε)/b, where ε = aa²/(2·Ks·b). -/
theorem internal_energy_from_log_partition_function (b hw aa Ks : ℝ) (hb : 0 < b) (hhw : 0 < hw) (haa : 0 < aa) (hKs : 0 < Ks) :
    -deriv (fun b ↦ log (1 / (b * hw)) + aa ^ 2 / (2 * Ks * b)) b = (1 + aa ^ 2 / (2 * Ks * b)) / b := by
  have hder : HasDerivAt (fun b ↦ log (1 / (b * hw)) + aa ^ 2 / (2 * Ks * b)) _ b :=
    (((hasDerivAt_const _ 1).fun_div ((hasDerivAt_id' _).mul_const hw) (by positivity)).log (by positivity)).fun_add ((hasDerivAt_const _ (aa ^ 2)).fun_div ((hasDerivAt_id' _).const_mul (2 * Ks)) (by positivity))
  rw [hder.deriv]
  field_simp
  ring

end HamiltonianOfMeanForceForAn
